import Mathlib

/-!
# Variance of the level energies of an lᴺ configuration

N electrons occupy a shell with orbital quantum number l ≥ 1 and share one radial function. The shell has g = 4l + 2 spin-orbitals. The electrons repel each other and have spin–orbit coupling, and every quantum state of the configuration has the same weight.

Angular momenta are in units of ħ. For one electron, the operator 𝐥·𝐬 has the value l/2 in the 2l + 2 states with j = l + 1/2, and −(l + 1)/2 in the 2l states with j = l − 1/2.

The Coulomb part of the energy variance is proportional to N(N − 1)(g − N)(g − N − 1), with a factor independent of N if the radial function is held fixed. The coefficients of two-body operators form a space of dimension (g(g − 1)/2)², and the one-body matrices form a space of dimension g².
-/

open Real

namespace VarianceOfTheLevelEnergiesOf

/-- The mean square of 𝐥·𝐬 over the 4l + 2 states of one electron in the shell is l(l + 1)/4. -/
theorem mean_square_spin_orbit_one_electron (l : ℝ) (hl : 0 < l) :
    ((2 * l + 2) * (l / 2) ^ 2 + 2 * l * ((l + 1) / 2) ^ 2) / (4 * l + 2) = l * (l + 1) / 4 := by
  field_simp
  ring

/-- The dimension of the space of two-body coefficients minus that of the one-body matrices is g²(g − 3)(g + 1)/4. -/
theorem two_body_dimension_sub_one_body_dimension (g : ℝ) (hg : 0 < g) :
    (g * (g - 1) / 2) ^ 2 - g ^ 2 = g ^ 2 * (g - 3) * (g + 1) / 4 := by
  ring

/-- The filling factor of the Coulomb variance equals x(x − g + 1), where x = N(g − N) is the number of electrons times the number of holes. -/
theorem coulomb_variance_factor_eq_electrons_mul_holes_form (N g : ℝ) (hN : 0 < N) (hg : 0 < g) :
    N * (N - 1) * (g - N) * (g - N - 1) = N * (g - N) * (N * (g - N) - g + 1) := by
  ring

end VarianceOfTheLevelEnergiesOf
